import Mathlib

/-!
# Elastic energy under a slow displacement and a Thomas–Fermi surface polynomial

The first theorem concerns a spring model. A spring of stiffness a joins a point held at displacement p to a movable point, which three springs of stiffness b, c1 and c3 tie to the origin. All stiffnesses and p are positive, and ts is the displacement of the movable point at which the forces balance.

The second concerns the Thomas–Fermi model of a jellium surface, without exchange and correlation. There s = √w, where w = (μ − v)/E_F is the chemical potential μ minus the electron's electrostatic energy v, in units of the bulk Fermi energy E_F. Inside the background, (dw/dξ)² = (2/5)(2s⁵ − 5s² + 3), where ξ is the position in units of the length λ = √(ε₀E_F/(e²n₀)) and n₀ is the background density. In the bulk, s = 1.
-/

open Real

namespace ElasticEnergyUnderASlowDisplacement

/-- When the movable point stays at equilibrium, the derivative of the total elastic energy with respect to the imposed displacement p equals the sum of the magnitudes of the restoring forces b·ts, c1·ts and c3·ts. -/
theorem deriv_equilibrium_energy_eq_restoring_forces (a b c1 c3 p ts : ℝ) (ha : 0 < a) (hb : 0 < b) (hc1 : 0 < c1) (hc3 : 0 < c3) (hp : 0 < p)
    (ets : ts = a * p / (a + b + c1 + c3)) :
    deriv (fun p ↦ a * (p - a * p / (a + b + c1 + c3)) ^ 2 / 2 + b * (a * p / (a + b + c1 + c3)) ^ 2 / 2 + (c1 + c3) * (a * p / (a + b + c1 + c3)) ^ 2 / 2) p = b * ts + c3 * ts - (-c1) * ts := by
  subst ets
  have hder : HasDerivAt (fun p ↦ a * (p - a * p / (a + b + c1 + c3)) ^ 2 / 2 + b * (a * p / (a + b + c1 + c3)) ^ 2 / 2 + (c1 + c3) * (a * p / (a + b + c1 + c3)) ^ 2 / 2) _ p :=
    ((((((hasDerivAt_id' _).fun_sub (((hasDerivAt_id' _).const_mul a).div_const (a + b + c1 + c3))).fun_pow 2).const_mul a).div_const 2).fun_add ((((((hasDerivAt_id' _).const_mul a).div_const (a + b + c1 + c3)).fun_pow 2).const_mul b).div_const 2)).fun_add ((((((hasDerivAt_id' _).const_mul a).div_const (a + b + c1 + c3)).fun_pow 2).const_mul (c1 + c3)).div_const 2)
  rw [hder.deriv]
  grind

/-- The polynomial 2s⁵ − 5s² + 3 in the squared slope of w inside the background is (1 − s)² times the cubic 2s³ + 4s² + 6s + 3. -/
theorem thomas_fermi_slope_polynomial_factorization (s : ℝ) (hs : 0 < s) :
    2 * s ^ 5 - 5 * s ^ 2 + 3 = (1 - s) ^ 2 * (2 * s ^ 3 + 4 * s ^ 2 + 6 * s + 3) := by
  ring

end ElasticEnergyUnderASlowDisplacement
